import Mathlib

/-!
# On-resistance and doping of a drift layer with a fixed critical field

A one-dimensional n-type drift layer has thickness Ws, uniform fully ionised donor density N, absolute permittivity es and constant electron mobility ms. With qs the elementary charge, its specific on-resistance is R = Ws/(qs·ms·N). When blocking, the layer is fully depleted, takes the whole voltage Vs, and its field falls linearly from the peak. Breakdown is assumed to occur when the peak reaches a critical field Es independent of doping. Then Vs = Es·Ws − qs·N·Ws²/(2·es), so the doping for breakdown at Vs is N = 2·es·(Es·Ws − Vs)/(qs·Ws²); the theorems take this expression as given.

The reference scales are W₀ = 3·Vs/(2·Es), N₀ = 4·es·Es²/(9·qs·Vs) and Rmin = 27·Vs²/(8·es·ms·Es³). The relative thickness is ws = Ws/W₀. The model requires ws > 2/3 for positive doping and ws ≤ 4/3 for a non-negative far-end field.
-/

open Real

namespace OnResistanceAndDopingOfA

/-- Inserting the doping for breakdown at Vs into R = Ws/(qs·ms·N) gives R = Ws³/(2·es·ms·(Es·Ws − Vs)), provided Es·Ws ≠ Vs. -/
theorem on_resistance_in_terms_of_thickness (Es Vs es ms qs Ws : ℝ) (hEs : 0 < Es) (hVs : 0 < Vs) (hes : 0 < es) (hms : 0 < ms)
    (hqs : 0 < qs) (hWs : 0 < Ws)
    (hne : qs * ms * (2 * es * (Es * Ws - Vs) / (qs * Ws ^ 2)) ≠ 0)
    (hne1 : 2 * es * ms * (Es * Ws - Vs) ≠ 0) :
    Ws / (qs * ms * (2 * es * (Es * Ws - Vs) / (qs * Ws ^ 2))) = Ws ^ 3 / (2 * es * ms * (Es * Ws - Vs)) := by
  field_simp

/-- At fixed blocking voltage and critical field, the derivative of the specific on-resistance with respect to thickness vanishes at W₀ = 3·Vs/(2·Es). -/
theorem on_resistance_stationary_at_reference_thickness (Es Vs es ms : ℝ) (hEs : 0 < Es) (hVs : 0 < Vs) (hes : 0 < es) (hms : 0 < ms)
    (hne : 2 * es * ms * (Es * (3 * Vs / (2 * Es)) - Vs) ≠ 0) :
    deriv (fun Ws ↦ Ws ^ 3 / (2 * es * ms * (Es * Ws - Vs))) (3 * Vs / (2 * Es)) = 0 := by
  have hder : HasDerivAt (fun Ws ↦ Ws ^ 3 / (2 * es * ms * (Es * Ws - Vs))) _ (3 * Vs / (2 * Es)) :=
    ((hasDerivAt_id' _).fun_pow 3).fun_div ((((hasDerivAt_id' _).const_mul Es).sub_const Vs).const_mul (2 * es * ms)) (by positivity)
  rw [hder.deriv]
  grind

/-- At thickness ws·W₀, the doping for breakdown at Vs equals N₀·(3·ws − 2)/ws². -/
theorem doping_in_terms_of_relative_thickness (Es Vs es qs ws : ℝ) (hEs : 0 < Es) (hVs : 0 < Vs) (hes : 0 < es) (hqs : 0 < qs)
    (hws : 0 < ws) :
    2 * es * (Es * (ws * 3 * Vs / (2 * Es)) - Vs) / (qs * (ws * 3 * Vs / (2 * Es)) ^ 2) = 4 * es * Es ^ 2 / (9 * qs * Vs) * (3 * ws - 2) / ws ^ 2 := by
  field_simp
  ring

/-- At thickness ws·W₀, with ws ≠ 2/3, the specific on-resistance equals Rmin·ws³/(3·ws − 2). -/
theorem on_resistance_in_terms_of_relative_thickness (Es Vs es ms ws : ℝ) (hEs : 0 < Es) (hVs : 0 < Vs) (hes : 0 < es) (hms : 0 < ms)
    (hws : 0 < ws) (hne : 2 * es * ms * (Es * (ws * 3 * Vs / (2 * Es)) - Vs) ≠ 0)
    (hne1 : 3 * ws - 2 ≠ 0) :
    (ws * 3 * Vs / (2 * Es)) ^ 3 / (2 * es * ms * (Es * (ws * 3 * Vs / (2 * Es)) - Vs)) = 27 * Vs ^ 2 / (8 * es * ms * Es ^ 3) * ws ^ 3 / (3 * ws - 2) := by
  field_simp
  ring

/-- The relative doping N/N₀ = (3·ws − 2)/ws² satisfies N/N₀ − 1 = (ws − 1)·(2 − ws)/ws². -/
theorem relative_doping_minus_one_factorised (ws : ℝ) (hws : 0 < ws) :
    (3 * ws - 2) / ws ^ 2 - 1 = (ws - 1) * (2 - ws) / ws ^ 2 := by
  field_simp
  ring

end OnResistanceAndDopingOfA
